import Mathlib

/-!
# Heat flux and temperature profiles in a thermoelectric leg

A thermoelectric leg of length L carries a steady current density J along x, from its hot end (x = 0, temperature Th) to its cold end (x = L, temperature Tc); D = Th − Tc. Its cross-section is uniform and its sides pass neither heat nor charge. The Seebeck coefficient is al, the conductivity sig, the resistivity rho = 1/sig, and the thermal conductivity at zero current kap. The transport laws are J = sig·(Ef − al·dT/dx) and, for the heat flux, q = al·T·J − kap·dT/dx. Ef is minus the x-derivative of the electrochemical potential per unit charge, and g is dT/dx at x = 0.

In the profiles rho and kap are constant. Either al is constant too, or the Thomson coefficient τ = T·d(al)/dT is a nonzero constant; then s = τ·J·L/kap and am = rho·J²·L²/kap.
-/

open Real

namespace HeatFluxAndTemperatureProfilesIn

/-- With the current density expressed through the field Ef, the heat flux at the hot end is al·Th·sig·Ef minus the temperature gradient times kap + sig·al²·Th. -/
theorem heat_flux_in_terms_of_field (Th kap al sig Ef g : ℝ) (hTh : 0 < Th) (hkap : 0 < kap) (hal : 0 < al) (hsig : 0 < sig)
    (hEf : 0 < Ef) (hg : 0 < g) :
    al * Th * sig * (Ef - al * g) - kap * g = al * Th * sig * Ef - (kap + sig * al ^ 2 * Th) * g := by
  ring

/-- The temperature profile for a constant Seebeck coefficient takes the value Th at x = 0. -/
theorem constant_seebeck_profile_at_hot_end (L Th Tc rho J kap : ℝ) (hL : 0 < L) (hTh : 0 < Th) (hTc : 0 < Tc) (hrho : 0 < rho)
    (hJ : 0 < J) (hkap : 0 < kap) :
    Th - (Th - Tc) * 0 / L + rho * J ^ 2 * 0 * (L - 0) / (2 * kap) = Th := by
  ring

/-- The temperature profile for a constant Seebeck coefficient takes the value Tc at x = L. -/
theorem constant_seebeck_profile_at_cold_end (L Th Tc rho J kap : ℝ) (hL : 0 < L) (hTh : 0 < Th) (hTc : 0 < Tc) (hrho : 0 < rho)
    (hJ : 0 < J) (hkap : 0 < kap) :
    Th - (Th - Tc) * L / L + rho * J ^ 2 * L * (L - L) / (2 * kap) = Tc := by
  field_simp
  ring

/-- For the constant-Seebeck profile, the heat flux at x = 0 is the Peltier term al·Th·J plus the conduction term kap·(Th − Tc)/L, minus half of the leg's Joule heat per cross-sectional area. -/
theorem heat_flux_at_hot_end (L Th Tc rho J kap al : ℝ) (hL : 0 < L) (hTh : 0 < Th) (hTc : 0 < Tc) (hrho : 0 < rho)
    (hJ : 0 < J) (hkap : 0 < kap) (hal : 0 < al) :
    al * (Th - (Th - Tc) * 0 / L + rho * J ^ 2 * 0 * (L - 0) / (2 * kap)) * J - kap * deriv (fun x ↦ Th - (Th - Tc) * x / L + rho * J ^ 2 * x * (L - x) / (2 * kap)) 0 = al * Th * J + kap * (Th - Tc) / L - rho * J ^ 2 * L / 2 := by
  have hder : HasDerivAt (fun x ↦ Th - (Th - Tc) * x / L + rho * J ^ 2 * x * (L - x) / (2 * kap)) _ 0 :=
    ((((hasDerivAt_id' _).const_mul (Th - Tc)).div_const L).const_sub Th).fun_add ((((hasDerivAt_id' _).const_mul (rho * J ^ 2)).fun_mul ((hasDerivAt_id' _).const_sub L)).div_const (2 * kap))
  rw [hder.deriv]
  field_simp
  ring

/-- For the constant-Seebeck profile, the heat flux at x = L is the Peltier term al·Tc·J plus the conduction term kap·(Th − Tc)/L, plus half of the leg's Joule heat per cross-sectional area. -/
theorem heat_flux_at_cold_end (L Th Tc rho J kap al : ℝ) (hL : 0 < L) (hTh : 0 < Th) (hTc : 0 < Tc) (hrho : 0 < rho)
    (hJ : 0 < J) (hkap : 0 < kap) (hal : 0 < al) :
    al * (Th - (Th - Tc) * L / L + rho * J ^ 2 * L * (L - L) / (2 * kap)) * J - kap * deriv (fun x ↦ Th - (Th - Tc) * x / L + rho * J ^ 2 * x * (L - x) / (2 * kap)) L = al * Tc * J + kap * (Th - Tc) / L + rho * J ^ 2 * L / 2 := by
  have hder : HasDerivAt (fun x ↦ Th - (Th - Tc) * x / L + rho * J ^ 2 * x * (L - x) / (2 * kap)) _ L :=
    ((((hasDerivAt_id' _).const_mul (Th - Tc)).div_const L).const_sub Th).fun_add ((((hasDerivAt_id' _).const_mul (rho * J ^ 2)).fun_mul ((hasDerivAt_id' _).const_sub L)).div_const (2 * kap))
  rw [hder.deriv]
  field_simp
  ring

/-- The electric power delivered per cross-sectional area, al·D·J − rho·L·J², equals al²·D²/(4·rho·L) minus rho·L times the squared difference between J and al·D/(2·rho·L). -/
theorem power_density_completed_square (L rho J al D : ℝ) (hL : 0 < L) (hrho : 0 < rho) (hJ : 0 < J) (hal : 0 < al) (hD : 0 < D) :
    al * D * J - rho * L * J ^ 2 = al ^ 2 * D ^ 2 / (4 * rho * L) - rho * L * (J - al * D / (2 * rho * L)) ^ 2 := by
  field_simp
  ring

/-- At the current density J = al·D/(2·rho·L), the Joule term rho·J²·L²/(2·kap) equals D/8 times the ratio al²·D/(rho·kap). -/
theorem joule_term_at_max_power_current (L rho kap al D : ℝ) (hL : 0 < L) (hrho : 0 < rho) (hkap : 0 < kap) (hal : 0 < al)
    (hD : 0 < D) :
    rho * (al * D / (2 * rho * L)) ^ 2 * L ^ 2 / (2 * kap) = D * (al ^ 2 * D / (rho * kap)) / 8 := by
  field_simp
  ring

/-- The temperature profile with a constant Thomson coefficient takes the value Th at x/L = 0. -/
theorem thomson_profile_at_hot_end (Th am D s : ℝ) (hTh : 0 < Th) (ham : 0 < am) (hD : 0 < D) (hs : 0 < s)
    (hne : exp s - 1 ≠ 0) :
    Th - D * ((exp (s * 0) - 1) / (exp s - 1)) + am * (0 - (exp (s * 0) - 1) / (exp s - 1)) / s = Th := by
  norm_num

/-- The temperature profile with a constant Thomson coefficient takes the value Th − D at x/L = 1. -/
theorem thomson_profile_at_cold_end (Th am D s : ℝ) (hTh : 0 < Th) (ham : 0 < am) (hD : 0 < D) (hs : 0 < s)
    (hne : exp s - 1 ≠ 0) :
    Th - D * ((exp (s * 1) - 1) / (exp s - 1)) + am * (1 - (exp (s * 1) - 1) / (exp s - 1)) / s = Th - D := by
  field_simp
  ring

end HeatFluxAndTemperatureProfilesIn
